import Mathlib

/-!
# First- and second-order consumption of water trapped between bonded silicon wafers

Water trapped between two bonded silicon wafers is consumed by the reaction Si + 2 H₂O → SiO₂ + 2 H₂. No water enters or leaves the interface, this is the only reaction of the water, and silicon is in excess. Let w(t) be the number of water molecules left per unit area and r the reaction rate per unit area. Each reaction event removes two water molecules, so dw/dt = −2r. Two example rate laws are considered: first order, r = kw, and second order, r = kw².

In the theorems, n is the initial number of water molecules per unit area, k is the rate constant of the respective rate law (in the matching unit), and t is the time since the reaction began. All three are positive, and derivatives are taken with respect to t.
-/

open Real

namespace FirstAndSecondOrderConsumptionOf

/-- The amount of water per unit area w(t) = n·exp(−2kt) satisfies the first-order rate equation dw/dt = −2kw for t > 0. -/
theorem exponential_decay_satisfies_first_order_rate_law (n k t : ℝ) (hn : 0 < n) (hk : 0 < k) (ht : 0 < t) :
    deriv (fun t ↦ n * exp ((-2) * k * t)) t = (-2) * k * n * exp ((-2) * k * t) := by
  have hder : HasDerivAt (fun t ↦ n * exp ((-2) * k * t)) _ t :=
    ((hasDerivAt_id' _).const_mul ((-2) * k)).exp.const_mul n
  rw [hder.deriv]
  ring

/-- The amount of water per unit area w(t) = n/(1 + 2knt) satisfies the second-order rate equation dw/dt = −2kw² for t > 0. -/
theorem hyperbolic_decay_satisfies_second_order_rate_law (n k t : ℝ) (hn : 0 < n) (hk : 0 < k) (ht : 0 < t) :
    deriv (fun t ↦ n / (1 + 2 * k * n * t)) t = (-2) * k * (n / (1 + 2 * k * n * t)) ^ 2 := by
  have hder : HasDerivAt (fun t ↦ n / (1 + 2 * k * n * t)) _ t :=
    (hasDerivAt_const _ n).fun_div (((hasDerivAt_id' _).const_mul (2 * k * n)).const_add 1) (by positivity)
  rw [hder.deriv]
  field_simp
  ring

end FirstAndSecondOrderConsumptionOf
